import Mathlib

/-!
# Relative permittivity of a lattice of shallow donors

Neutral shallow donors in their 1s ground state sit on a cubic lattice in a uniform semiconductor host. They respond linearly to the field and act on each other as point dipoles. The symbol y stands for 6πNa³, where N is the number of donors per volume and a is the effective Bohr radius of a donor in the host.

Two expressions are taken from the physics as premises. With the Lorentz local field, the donor polarisation divided by the host permittivity and the macroscopic field is 3y/(1 − y). For a long longitudinal polarisation wave driven by fixed external charges, the macroscopic field with donors, divided by the field without them, is 1 − 3y/(1 + 2y). The permittivity ratio is the permittivity of the doped crystal divided by that of the host. It is one plus the first expression, or the reciprocal of the second.
-/

open Real

namespace RelativePermittivityOfALatticeOf

/-- For positive y other than 1, adding the donor contribution 3y/(1 − y) to the host's 1 gives the permittivity ratio (1 + 2y)/(1 − y). -/
theorem permittivity_ratio_from_local_field_polarisation (y : ℝ) (hy : 0 < y) (hne : 1 - y ≠ 0) :
    1 + 3 * y / (1 - y) = (1 + 2 * y) / (1 - y) := by
  field_simp
  ring

/-- For positive y other than 1, the reciprocal of the longitudinal field ratio 1 − 3y/(1 + 2y) is the permittivity ratio (1 + 2y)/(1 − y). -/
theorem permittivity_ratio_from_longitudinal_field_ratio (y : ℝ) (hy : 0 < y) (hne : 1 - 3 * y / (1 + 2 * y) ≠ 0) (hne1 : 1 - y ≠ 0) :
    1 / (1 - 3 * y / (1 + 2 * y)) = (1 + 2 * y) / (1 - y) := by
  grind

/-- For positive y other than 1, the permittivity ratio (1 + 2y)/(1 − y) differs from its low-density straight line 1 + 3y by exactly 3y²/(1 − y). -/
theorem permittivity_ratio_minus_linear_approximation (y : ℝ) (hy : 0 < y) (hne : 1 - y ≠ 0) :
    (1 + 2 * y) / (1 - y) - 1 - 3 * y = 3 * y ^ 2 / (1 - y) := by
  field_simp
  ring

end RelativePermittivityOfALatticeOf
